import Mathlib

/-!
# Two radial derivative identities for the Dirac–Coulomb problem

A Dirac particle moves in the potential −g/r, with g = Zα and ħ = c = 1; r > 0 is the distance from the charge in a fixed length unit.

Hardy's inequality ‖ψ/r‖ ≤ 2‖∇ψ‖, which controls this potential, is tested on functions ψ = χ(t)/√r with t = ln r, for which r² dr = r³ dt. The first theorem takes χ = sin(s·t), with wavenumber s > 0 in t.

At zero mass and energy, one radial equation for the spinor components F, G is −G′ + κG/r = gF/r, where the prime means d/dr. In the second theorem, kap is the angular quantum number κ, treated as any real number, and lam is λ = √(g² − κ²) > 0, for g > |κ|. Gosc is the value at r of the oscillating lower component G that accompanies F = g cos(λ ln r).
-/

open Real

namespace TwoRadialDerivativeIdentitiesForThe

/-- For ψ = sin(s ln r)/√r with r > 0 and s > 0, the squared radial derivative times r³ equals (s cos(s ln r) − sin(s ln r)/2)². -/
theorem radial_gradient_sq_of_log_sine_trial_function (r s : ℝ) (hr : 0 < r) (hs : 0 < s) :
    (deriv (fun r ↦ sin (s * log r) / √r) r) ^ 2 * r ^ 3 = (s * cos (s * log r) - sin (s * log r) / 2) ^ 2 := by
  have hder : HasDerivAt (fun r ↦ sin (s * log r) / √r) _ r :=
    (((hasDerivAt_id' _).log (by positivity)).const_mul s).sin.fun_div ((hasDerivAt_id' _).sqrt (by positivity)) (by positivity)
  rw [hder.deriv]
  grind

/-- For r > 0 and λ > 0, the lower component G = κ cos(λ ln r) − λ sin(λ ln r) satisfies −G′ + κG/r = (κ² + λ²) cos(λ ln r)/r. -/
theorem radial_dirac_term_of_oscillating_lower_component (r lam kap Gosc : ℝ) (hr : 0 < r) (hlam : 0 < lam)
    (eGosc : Gosc = kap * cos (lam * log r) - lam * sin (lam * log r)) :
    (-deriv (fun r ↦ kap * cos (lam * log r) - lam * sin (lam * log r)) r) + kap * Gosc / r = (kap ^ 2 + lam ^ 2) * cos (lam * log r) / r := by
  subst eGosc
  have hder : HasDerivAt (fun r ↦ kap * cos (lam * log r) - lam * sin (lam * log r)) _ r :=
    ((((hasDerivAt_id' _).log (by positivity)).const_mul lam).cos.const_mul kap).fun_sub ((((hasDerivAt_id' _).log (by positivity)).const_mul lam).sin.const_mul lam)
  rw [hder.deriv]
  ring

end TwoRadialDerivativeIdentitiesForThe
